import Mathlib

/-!
# Energy bounds for N polarons in the Pekar–Tomasevich functional

Np polarons with density ρ have the energy T + U·W − (α/√2)·D, in units ħ = m = ω = 1. T is the kinetic energy, W the Coulomb repulsion summed over pairs, and D the double integral of ρ(x)ρ(y)/|x−y|; U and α are the repulsion and phonon coupling strengths.

The lower bound assumes T ≥ Kx·∫ρ^(5/3) and takes the form Kx·X² − b·X, where X = (∫ρ^(5/3))^(1/2) and −b·X bounds the rest of the energy from below.

The upper bounds come from trial states in cubes of side L. With one polaron in each of many distant cubes, d stands for α (separated_polarons_energy_value). With all polarons in one cube, d = √2·α − U > 0, and A/L² is the kinetic energy or an upper bound on it.
-/

open Real

namespace EnergyBoundsForNPolaronsIn

/-- The lower bound Kx·X² − b·X on the energy equals a square term, Kx·(X − b/(2Kx))², minus the constant b²/(4Kx). -/
theorem lower_bound_complete_square (Kx X b : ℝ) (hKx : 0 < Kx) (hX : 0 < X) (hb : 0 < b) :
    Kx * X ^ 2 - b * X = Kx * (X - b / (2 * Kx)) ^ 2 - b ^ 2 / (4 * Kx) := by
  field_simp
  ring

/-- At the cube side L = 3√6·π²/α, the energy bound per polaron for distant cubes, 3π²/(2L²) − α/(√6·L), equals −(α/(6π))². -/
theorem separated_polarons_energy_value (d : ℝ) (hd : 0 < d) :
    3 * π ^ 2 * (d / (3 * √6 * π ^ 2)) ^ 2 / 2 - d * (d / (3 * √6 * π ^ 2)) / √6 = -(d / (6 * π)) ^ 2 := by
  field_simp
  rw [Real.sq_sqrt (by positivity)]
  ring

/-- With all Np polarons in one cube of side L = 4√3·A/(d·Np²), the energy bound A/L² − d·Np²/(2√3·L) equals −d²·Np⁴/(48A). -/
theorem single_cube_energy_value (A d Np : ℝ) (hA : 0 < A) (hd : 0 < d) (hNp : 0 < Np) :
    A * (d * Np ^ 2 / (4 * √3 * A)) ^ 2 - d * Np ^ 2 * (d * Np ^ 2 / (4 * √3 * A)) / (2 * √3) = (-d ^ 2) * Np ^ 4 / (48 * A) := by
  field_simp
  rw [Real.sq_sqrt (by positivity)]
  ring

end EnergyBoundsForNPolaronsIn
